import Mathlib

/-!
# Least-metal supply rail with stepped width under a uniform load

A supply rail of fixed thickness and resistivity feeds a uniformly distributed load with a prescribed end-to-end voltage drop. Positions run from 0 (far end) to 1 (feed); current is proportional to position. The rail consists of constant-width segments; η is its area relative to the constant-width rail with equal drop. A segment's weight is its length times the square root of its midpoint position. Optimal widths give η = 2S², where S sums the weights.

For two segments, b1 and b2 are the far and feed weights, y and 1−y their shares of the drop, and z the step position. ua, ub, uc are consecutive segment boundaries. For N segments, numbered k from the far end, the optimal boundaries are k(k+1)/(N(N+1)), giving η = 2(2N+1)²/(9N(N+1)). The optimal continuous taper has η = 8/9.
-/

open Real

namespace LeastMetalSupplyRailWithStepped

/-- The two-segment area ratio 2·b1²/y + 2·b2²/(1−y) equals 2(b1+b2)² plus the term 2((1−y)·b1 − y·b2)²/(y(1−y)). -/
theorem two_segment_area_ratio_completed_square (b1 b2 y : ℝ) (hb1 : 0 < b1) (hb2 : 0 < b2) (hy : 0 < y) (hne : 1 - y ≠ 0)
    (hne1 : y * (1 - y) ≠ 0) :
    2 * b1 ^ 2 / y + 2 * b2 ^ 2 / (1 - y) = 2 * (b1 + b2) ^ 2 + 2 * ((1 - y) * b1 - y * b2) ^ 2 / (y * (1 - y)) := by
  field_simp
  ring

/-- The squares of 3√(z(1+z)) and 1+3z, the two terms whose difference is the numerator of d√η/dz for two segments of optimal width, differ by 3z − 1. -/
theorem step_position_slope_terms_difference_of_squares (z : ℝ) (hz : 0 < z) :
    9 * z * (1 + z) - (1 + 3 * z) ^ 2 = 3 * z - 1 := by
  ring

/-- The sum of the weights of two adjacent segments has derivative (q₂ − q₁)/2 · (ub/(q₁q₂) − 1) with respect to their shared boundary ub, where q₁ = √((ub+ua)/2) and q₂ = √((uc+ub)/2). -/
theorem derivative_of_adjacent_weights_in_shared_boundary (ua ub uc : ℝ) (hua : 0 < ua) (hub : 0 < ub) (huc : 0 < uc) :
    deriv (fun ub ↦ (ub - ua) * √((ub + ua) / 2) + (uc - ub) * √((uc + ub) / 2)) ub = (√((uc + ub) / 2) - √((ub + ua) / 2)) / 2 * (ub / (√((ub + ua) / 2) * √((uc + ub) / 2)) - 1) := by
  have hder : HasDerivAt (fun ub ↦ (ub - ua) * √((ub + ua) / 2) + (uc - ub) * √((uc + ub) / 2)) _ ub :=
    (((hasDerivAt_id' _).sub_const ua).fun_mul ((((hasDerivAt_id' _).add_const ua).div_const 2).sqrt (by positivity))).fun_add (((hasDerivAt_id' _).const_sub uc).fun_mul ((((hasDerivAt_id' _).const_add uc).div_const 2).sqrt (by positivity)))
  rw [hder.deriv]
  grind

/-- The midpoint of segment k, between the boundaries (k−1)k/(N(N+1)) and k(k+1)/(N(N+1)), is k²/(N(N+1)). -/
theorem segment_midpoint_quadratic_in_index (k N : ℝ) (hk : 0 < k) (hN : 0 < N) :
    (k * (k + 1) + (k - 1) * k) / (2 * N * (N + 1)) = k ^ 2 / (N * (N + 1)) := by
  field_simp
  ring

/-- The N-segment area ratio 2(2N+1)²/(9N(N+1)) equals the continuous taper's value 8/9 plus 2/(9N(N+1)). -/
theorem stepped_area_ratio_eq_taper_value_plus_excess (N : ℝ) (hN : 0 < N) :
    2 * (2 * N + 1) ^ 2 / (9 * N * (N + 1)) = 8 / 9 + 2 / (9 * N * (N + 1)) := by
  field_simp
  ring

/-- With η = 2(2N+1)²/(9N(N+1)), the metal saving 1 − η of N segments, divided by the continuous taper's saving 1/9, equals 1 − 2/(N(N+1)). -/
theorem fraction_of_taper_saving_reached_by_segments (N : ℝ) (hN : 0 < N) :
    9 * (1 - 2 * (2 * N + 1) ^ 2 / (9 * N * (N + 1))) = 1 - 2 / (N * (N + 1)) := by
  field_simp
  ring

end LeastMetalSupplyRailWithStepped
